import Mathlib

/-!
# Stationary states and the cycle constraint in a four-step model of silicon growth

Silicon growth in a closed, well-mixed vessel is modelled by four reversible mass-action steps (* denotes a free site):

(1) SiH₂Cl₂ ⇌ SiCl₂ + H₂
(2) SiCl₂ + * ⇌ SiCl₂*
(3) SiH₂Cl₂ + * ⇌ SiCl₂* + H₂
(4) SiCl₂* + H₂ ⇌ Si(solid) + 2 HCl + *

Rates are per surface site. The forward and reverse rate constants are f1–f4 and b1–b4, with Kj = fj/bj. The activities of SiH₂Cl₂, SiCl₂ and H₂ are dsym, ssym and hs; x2sym is the squared HCl activity. The SiCl₂* coverage is ts, the free-site fraction vs. Rate constants, hs, ts and vs are positive. Wsym is K1·K2/K3, Jsym the flux around the cycle (1 and 2 forward, 3 backward), and Dsym a common denominator. Closed forms for dsym, ssym, x2sym and Jsym are taken as given and checked against the stationarity conditions.
-/

open Real

namespace StationaryStatesAndTheCycleConstraint

/-- With the closed forms for the SiH₂Cl₂ and SiCl₂ activities, the net rate of step 1, the gas-phase decomposition of SiH₂Cl₂, equals the cycle flux Jsym = ts·hs·b1·b2·f3·(Wsym − 1)/Dsym. -/
theorem gas_phase_net_rate_eq_cycle_flux (f1 f2 f3 b1 b2 b3 hs ts vs Dsym Wsym Jsym dsym ssym : ℝ) (hf1 : 0 < f1) (hf2 : 0 < f2)
    (hf3 : 0 < f3) (hb1 : 0 < b1) (hb2 : 0 < b2) (hb3 : 0 < b3) (hhs : 0 < hs) (hts : 0 < ts)
    (hvs : 0 < vs) (eDsym : Dsym = f1 * f2 + b1 * f3 * hs + f2 * f3 * vs)
    (eWsym : Wsym = f1 / b1 * (f2 / b2) / (f3 / b3))
    (eJsym : Jsym = ts * hs * b1 * b2 * f3 * (Wsym - 1) / Dsym)
    (edsym : dsym = ts * hs * (b3 * (b1 * hs + f2 * vs) + b1 * b2) / (vs * Dsym))
    (essym : ssym = ts * (f1 * b3 * hs + b2 * (f1 + f3 * vs)) / (vs * Dsym)) :
    f1 * dsym - b1 * ssym * hs = Jsym := by
  subst essym edsym eJsym eWsym eDsym
  field_simp
  ring

/-- With the closed form for the SiCl₂ activity, the net rate of step 2, the adsorption of SiCl₂, equals the cycle flux Jsym. -/
theorem adsorption_net_rate_eq_cycle_flux (f1 f2 f3 b1 b2 b3 hs ts vs Dsym Wsym Jsym ssym : ℝ) (hf1 : 0 < f1) (hf2 : 0 < f2)
    (hf3 : 0 < f3) (hb1 : 0 < b1) (hb2 : 0 < b2) (hb3 : 0 < b3) (hhs : 0 < hs) (hts : 0 < ts)
    (hvs : 0 < vs) (eDsym : Dsym = f1 * f2 + b1 * f3 * hs + f2 * f3 * vs)
    (eWsym : Wsym = f1 / b1 * (f2 / b2) / (f3 / b3))
    (eJsym : Jsym = ts * hs * b1 * b2 * f3 * (Wsym - 1) / Dsym)
    (essym : ssym = ts * (f1 * b3 * hs + b2 * (f1 + f3 * vs)) / (vs * Dsym)) :
    f2 * ssym * vs - b2 * ts = Jsym := by
  subst essym eJsym eWsym eDsym
  field_simp
  ring

/-- With the closed form for the SiH₂Cl₂ activity, the net rate of step 3, the adsorption of SiH₂Cl₂ with release of H₂, equals −Jsym. -/
theorem dissociative_adsorption_net_rate_eq_neg_cycle_flux (f1 f2 f3 b1 b2 b3 hs ts vs Dsym Wsym Jsym dsym : ℝ) (hf1 : 0 < f1) (hf2 : 0 < f2)
    (hf3 : 0 < f3) (hb1 : 0 < b1) (hb2 : 0 < b2) (hb3 : 0 < b3) (hhs : 0 < hs) (hts : 0 < ts)
    (hvs : 0 < vs) (eDsym : Dsym = f1 * f2 + b1 * f3 * hs + f2 * f3 * vs)
    (eWsym : Wsym = f1 / b1 * (f2 / b2) / (f3 / b3))
    (eJsym : Jsym = ts * hs * b1 * b2 * f3 * (Wsym - 1) / Dsym)
    (edsym : dsym = ts * hs * (b3 * (b1 * hs + f2 * vs) + b1 * b2) / (vs * Dsym)) :
    f3 * dsym * vs - b3 * ts * hs = -Jsym := by
  subst edsym eJsym eWsym eDsym
  field_simp
  ring

/-- When the squared HCl activity is f4·ts·hs/(b4·vs), the forward and reverse rates of step 4, the deposition of silicon, are equal. -/
theorem deposition_step_balances (f4 b4 hs ts vs x2sym : ℝ) (hf4 : 0 < f4) (hb4 : 0 < b4) (hhs : 0 < hs) (hts : 0 < ts)
    (hvs : 0 < vs) (ex2sym : x2sym = f4 * ts * hs / (b4 * vs)) :
    f4 * ts * hs = b4 * x2sym * vs := by
  subst ex2sym
  field_simp

/-- With b3 set to f3·b1·b2/(f1·f2), the value for which K1·K2/K3 = 1, the closed form for the squared HCl activity divided by that for the SiH₂Cl₂ activity equals K1·K2·K4. -/
theorem hcl_squared_over_dichlorosilane_eq_k1_k2_k4_under_cycle_constraint (f1 f2 f3 f4 b1 b2 b4 hs ts vs : ℝ) (hf1 : 0 < f1) (hf2 : 0 < f2) (hf3 : 0 < f3)
    (hf4 : 0 < f4) (hb1 : 0 < b1) (hb2 : 0 < b2) (hb4 : 0 < b4) (hhs : 0 < hs) (hts : 0 < ts)
    (hvs : 0 < vs) :
    f4 * ts * hs / (b4 * vs) / (ts * hs * (f3 * b1 * b2 / (f1 * f2) * (b1 * hs + f2 * vs) + b1 * b2) / (vs * (f1 * f2 + b1 * f3 * hs + f2 * f3 * vs))) = f1 / b1 * (f2 / b2) * (f4 / b4) := by
  field_simp
  ring

end StationaryStatesAndTheCycleConstraint
